import Mathlib

/-!
# Townsend avalanches with ion feedback: avalanche size and chain survival

A seed electron leaves the cathode of a uniform-field gap of width d. Each electron ionises independently with constant probability α per unit length, without losses. Each ion independently releases one cathode electron with probability γ.

The variable a = αx is the path length x times α, so the mean gain is exp(a); s is the argument of a generating function. The electron number N has generating function Fg = s/(s + exp(a)(1 − s)) and Yule probabilities pₙ = exp(−a)(1 − exp(−a))ⁿ⁻¹.

Q = γ(exp(αd) − 1) is the feedback number. The number of cathode electrons released by one avalanche's ions has generating function G(s) = 1/(1 + Q(1 − s)). For Q > 1, a chain (a seed with all its descendants) dies out with probability 1/Q and ignites the gap with probability P = 1 − 1/Q. The theorems verify identities for these expressions.
-/

open Real

namespace TownsendAvalanchesWithIonFeedbackAvalanche

/-- At fixed s, the derivative of the avalanche generating function Fg = s/(s + exp(a)(1 − s)) with respect to a = αx is −Fg(1 − Fg), for positive a and s and a nonzero denominator. -/
theorem avalanche_generating_function_satisfies_logistic_equation (a s Fg : ℝ) (ha : 0 < a) (hs : 0 < s) (hne : s + exp a * (1 - s) ≠ 0)
    (eFg : Fg = s / (s + exp a * (1 - s))) :
    deriv (fun a ↦ s / (s + exp a * (1 - s))) a = (-Fg) * (1 - Fg) := by
  subst eFg
  have hder : HasDerivAt (fun a ↦ s / (s + exp a * (1 - s))) _ a :=
    (hasDerivAt_const _ s).fun_div (((hasDerivAt_id' _).exp.mul_const (1 - s)).const_add s) hne
  rw [hder.deriv]
  field_simp
  ring

/-- The Yule probabilities p₃ and p₄ for three and four electrons satisfy dp₄/da = 3p₃ − 4p₄. -/
theorem yule_four_electron_probability_rate_equation (a : ℝ) (ha : 0 < a) :
    deriv (fun a ↦ exp (-a) * (1 - exp (-a)) ^ 3) a = 3 * exp (-a) * (1 - exp (-a)) ^ 2 - 4 * exp (-a) * (1 - exp (-a)) ^ 3 := by
  have hder : HasDerivAt (fun a ↦ exp (-a) * (1 - exp (-a)) ^ 3) _ a :=
    (hasDerivAt_id' _).fun_neg.exp.fun_mul (((hasDerivAt_id' _).fun_neg.exp.const_sub 1).fun_pow 3)
  rw [hder.deriv]
  ring

/-- The derivative of G(s) = 1/(1 + Q(1 − s)) at s = 1, which is the mean number of cathode electrons released by the ions of one avalanche, equals the feedback number Q. -/
theorem feedback_generating_function_slope_at_one_eq_feedback_number (Q : ℝ) (hQ : 0 < Q) (hne : 1 + Q * (1 - 1) ≠ 0) :
    deriv (fun s ↦ 1 / (1 + Q * (1 - s))) 1 = Q := by
  have hder : HasDerivAt (fun s ↦ 1 / (1 + Q * (1 - s))) _ 1 :=
    (hasDerivAt_const _ 1).fun_div ((((hasDerivAt_id' _).const_sub 1).const_mul Q).const_add 1) (by positivity)
  rw [hder.deriv]
  ring

/-- The expression 1 − 1/Q³ factors as (1 − 1/Q)(1 + 1/Q + 1/Q²). For Q > 1, this writes the probability that at least one of three independent chains survives as the single-seed probability P times 1 + 1/Q + 1/Q². -/
theorem three_seed_ignition_probability_factorization (Q : ℝ) (hQ : 0 < Q) :
    1 - 1 / Q ^ 3 = (1 - 1 / Q) * (1 + 1 / Q + 1 / Q ^ 2) := by
  ring

end TownsendAvalanchesWithIonFeedbackAvalanche
